import Mathlib

/-!
# Word-line creep-up after a read: channel voltage and coupling factor

After a read, a memory block's word lines fall together at constant rate r, are held at zero, then float. Once the cells turn off, the isolated channel is pulled negative; its recovery raises the floating word lines. Per word line, constant capacitances are assumed: Cc (word line to channel), Cs (channel to fixed potentials) and Cp (word line to fixed potentials). An ohmic conductance G returns the channel to zero.

In the first theorem, u is the time since turn-off during the fall, vch the channel voltage, g = Cc/(Cc + Cs) the channel coupling ratio and T = (Cc + Cs)/G the recovery time. In the second, a = Cs/Cc, b = Cp/Cc, and xs = 1/((1 + a)(1 + b)) is the product of the channel and word-line coupling ratios: the word-line rise divided by the threshold voltage for a fast fall, no hold and full recovery.
-/

open Real

namespace WordLineCreepUpAfterA

/-- For u > 0, the channel voltage vch = −g·r·T·(1 − exp(−u/T)) satisfies the charge-balance equation of the fall, d(vch)/du = −g·r − vch/T. -/
theorem channel_voltage_satisfies_charge_balance_during_fall (u g r T vch : ℝ) (hu : 0 < u) (hg : 0 < g) (hr : 0 < r) (hT : 0 < T)
    (evch : vch = (-g) * r * T * (1 - exp ((-u) / T))) :
    deriv (fun u ↦ (-g) * r * T * (1 - exp ((-u) / T))) u = (-g) * r - vch / T := by
  subst evch
  have hder : HasDerivAt (fun u ↦ (-g) * r * T * (1 - exp ((-u) / T))) _ u :=
    (((hasDerivAt_id' _).fun_neg.div_const T).exp.const_sub 1).const_mul ((-g) * r * T)
  rw [hder.deriv]
  field_simp
  ring

/-- For positive capacitance ratios a and b, the product of coupling ratios xs minus its linear form 1 − a − b equals (a² + ab + b² + ab(a + b))/((1 + a)(1 + b)). -/
theorem coupling_product_remainder_of_linear_form (a b xs : ℝ) (ha : 0 < a) (hb : 0 < b) (exs : xs = 1 / ((1 + a) * (1 + b))) :
    xs - (1 - a - b) = (a ^ 2 + a * b + b ^ 2 + a * b * (a + b)) / ((1 + a) * (1 + b)) := by
  subst exs
  field_simp
  ring

end WordLineCreepUpAfterA
